import Mathlib

/-!
# Three-site cell model of a liquid silver–copper alloy

Liquid Ag–Cu is modelled as many independent three-site cells, each site holding Ag or Cu. The ratio of the activity of Ag to that of Cu is y. Relative to the same atoms in pure cells, an Ag₂Cu cell costs energy u1 and extra volume v1, an AgCu₂ cell u2 and v2, all taken as positive constants. At pressure p the enthalpy costs are u1 + p·v1 and u2 + p·v2. The thermal energy k_BT is t. The Boltzmann factors of these costs are g1 and g2 in the first theorem, e1 and e2 in the others. The sum of the cell weights, relative to a pure Cu cell, is qy or qt. The mole fractions of Ag and Cu are xy and zy.
-/

open Real

namespace ThreeSiteCellModelOfA

/-- The mole fractions of silver and copper, as given by the cell weights, add up to one. -/
theorem mole_fractions_sum_to_one (y g1 g2 qy xy zy : ℝ) (hy : 0 < y) (hg1 : 0 < g1) (hg2 : 0 < g2)
    (eqy : qy = y ^ 3 + 3 * g1 * y ^ 2 + 3 * g2 * y + 1)
    (exy : xy = (y ^ 3 + 2 * g1 * y ^ 2 + g2 * y) / qy)
    (ezy : zy = (g1 * y ^ 2 + 2 * g2 * y + 1) / qy) :
    xy + zy = 1 := by
  subst ezy exy eqy
  field_simp
  ring

/-- At fixed activity ratio and pressure, one third of the derivative of the logarithm of the cell sum with respect to k_BT equals the mean excess enthalpy per atom divided by (k_BT)². -/
theorem thermal_energy_deriv_log_cell_sum_eq_excess_enthalpy (y u1 u2 v1 v2 t p e1 e2 qt : ℝ) (hy : 0 < y) (hu1 : 0 < u1) (hu2 : 0 < u2)
    (hv1 : 0 < v1) (hv2 : 0 < v2) (ht : 0 < t) (hp : 0 < p)
    (ee1 : e1 = exp ((-(u1 + p * v1)) / t)) (ee2 : e2 = exp ((-(u2 + p * v2)) / t))
    (eqt : qt = y ^ 3 + 3 * e1 * y ^ 2 + 3 * e2 * y + 1) :
    deriv (fun t ↦ log (y ^ 3 + 3 * exp ((-(u1 + p * v1)) / t) * y ^ 2 + 3 * exp ((-(u2 + p * v2)) / t) * y + 1)) t / 3 = (e1 * y ^ 2 * (u1 + p * v1) + e2 * y * (u2 + p * v2)) / (qt * t ^ 2) := by
  subst eqt ee2 ee1
  have hder : HasDerivAt (fun t ↦ log (y ^ 3 + 3 * exp ((-(u1 + p * v1)) / t) * y ^ 2 + 3 * exp ((-(u2 + p * v2)) / t) * y + 1)) _ t :=
    (((((((hasDerivAt_const _ (-(u1 + p * v1))).fun_div (hasDerivAt_id' _) (by positivity)).exp.const_mul 3).mul_const (y ^ 2)).const_add (y ^ 3)).fun_add ((((hasDerivAt_const _ (-(u2 + p * v2))).fun_div (hasDerivAt_id' _) (by positivity)).exp.const_mul 3).mul_const y)).add_const 1).log (by positivity)
  rw [hder.deriv]
  field_simp
  ring

/-- At fixed activity ratio and temperature, one third of the derivative of the logarithm of the cell sum with respect to pressure equals minus the mean excess volume per atom divided by k_BT. -/
theorem pressure_deriv_log_cell_sum_eq_neg_excess_volume (y u1 u2 v1 v2 t p e1 e2 qt : ℝ) (hy : 0 < y) (hu1 : 0 < u1) (hu2 : 0 < u2)
    (hv1 : 0 < v1) (hv2 : 0 < v2) (ht : 0 < t) (hp : 0 < p)
    (ee1 : e1 = exp ((-(u1 + p * v1)) / t)) (ee2 : e2 = exp ((-(u2 + p * v2)) / t))
    (eqt : qt = y ^ 3 + 3 * e1 * y ^ 2 + 3 * e2 * y + 1) :
    deriv (fun p ↦ log (y ^ 3 + 3 * exp ((-(u1 + p * v1)) / t) * y ^ 2 + 3 * exp ((-(u2 + p * v2)) / t) * y + 1)) p / 3 = (-(e1 * y ^ 2 * v1 + e2 * y * v2)) / (qt * t) := by
  subst eqt ee2 ee1
  have hder : HasDerivAt (fun p ↦ log (y ^ 3 + 3 * exp ((-(u1 + p * v1)) / t) * y ^ 2 + 3 * exp ((-(u2 + p * v2)) / t) * y + 1)) _ p :=
    (((((((((hasDerivAt_id' _).mul_const v1).const_add u1).fun_neg.div_const t).exp.const_mul 3).mul_const (y ^ 2)).const_add (y ^ 3)).fun_add ((((((hasDerivAt_id' _).mul_const v2).const_add u2).fun_neg.div_const t).exp.const_mul 3).mul_const y)).add_const 1).log (by positivity)
  rw [hder.deriv]
  field_simp
  ring

end ThreeSiteCellModelOfA
